import Mathlib

/-!
# Hole gas and charge transfer in an ohmic p-GaN gate stack

An AlGaN barrier separates p-GaN, on the gate side, from GaN. In the p-GaN, holes follow Boltzmann statistics, acceptors are partly ionised and minority electrons are neglected. There u = qq·ψ/(kT), with ψ the potential measured from neutral p-GaN, and r = p/p₁, with p the neutral hole density and p₁ = (N_v/4)·exp(−E_A/(kT)), where N_v is the effective density of valence states and E_A the acceptor level above the valence band. Extra holes spread evenly over a slab have density w·p.

N electrons per area are moved from the p-GaN to the GaN below the barrier. G is the energy from the Fermi level of neutral p-GaN to the conduction band edge of uncharged GaN. The polarisation charge per area is S at the barrier's lower interface and −S at its upper one. The barrier has thickness d and permittivity eb; qq is the elementary charge.
-/

open Real

namespace HoleGasAndChargeTransferIn

/-- The derivative of exp(−u) − 1 + (1 + r)·ln((exp(u) + r)/(1 + r)) with respect to u is the ionised acceptor density minus the hole density, both divided by the neutral hole density. -/
theorem deriv_poisson_integral_eq_acceptors_sub_holes (r u : ℝ) (hr : 0 < r) :
    deriv (fun u ↦ exp (-u) - 1 + (1 + r) * log ((exp u + r) / (1 + r))) u = (1 + r) / (1 + r * exp (-u)) - exp (-u) := by
  have hder : HasDerivAt (fun u ↦ exp (-u) - 1 + (1 + r) * log ((exp u + r) / (1 + r))) _ u :=
    ((hasDerivAt_id' _).fun_neg.exp.sub_const 1).fun_add (((((hasDerivAt_id' _).exp.add_const r).div_const (1 + r)).log (by positivity)).const_mul (1 + r))
  rw [hder.deriv]
  simp only [Real.exp_add, Real.exp_sub, Real.exp_neg]
  field_simp
  ring

/-- At fixed p₁, the logarithmic derivative of the acceptor density p₁·r·(1 + r) with respect to the neutral hole density is (1 + 2r)/(1 + r). -/
theorem log_deriv_acceptor_density_wrt_hole_density (r : ℝ) (hr : 0 < r) :
    r * deriv (fun r ↦ log (r * (1 + r))) r = (1 + 2 * r) / (1 + r) := by
  have hder : HasDerivAt (fun r ↦ log (r * (1 + r))) _ r :=
    ((hasDerivAt_id' _).fun_mul ((hasDerivAt_id' _).const_add 1)).log (by positivity)
  rw [hder.deriv]
  field_simp
  ring

/-- The excess free energy of the ideal hole gas, in units of kT per hole of the neutral slab, is (1 + w)·ln(1 + w) − w. Its derivative with respect to w is ln(1 + w). -/
theorem deriv_hole_gas_excess_free_energy (w : ℝ) (hw : 0 < w) :
    deriv (fun w ↦ (1 + w) * log (1 + w) - w) w = log (1 + w) := by
  have hder : HasDerivAt (fun w ↦ (1 + w) * log (1 + w) - w) _ w :=
    (((hasDerivAt_id' _).const_add 1).fun_mul (((hasDerivAt_id' _).const_add 1).log (by positivity))).fun_sub (hasDerivAt_id' _)
  rw [hder.deriv]
  field_simp
  ring

/-- The sum of the transfer energy G·N and the field energy of the barrier, per area, has the derivative G − qq·S·d/eb with respect to N at N = 0. -/
theorem deriv_transfer_and_barrier_field_energy_at_zero (S G d eb qq : ℝ) (hS : 0 < S) (hG : 0 < G) (hd : 0 < d) (heb : 0 < eb) (hqq : 0 < qq) :
    deriv (fun N ↦ G * N + (S - qq * N) ^ 2 * d / (2 * eb)) 0 = G - qq * S * d / eb := by
  have hder : HasDerivAt (fun N ↦ G * N + (S - qq * N) ^ 2 * d / (2 * eb)) _ 0 :=
    ((hasDerivAt_id' _).const_mul G).fun_add ((((((hasDerivAt_id' _).const_mul qq).const_sub S).fun_pow 2).mul_const d).div_const (2 * eb))
  rw [hder.deriv]
  ring

end HoleGasAndChargeTransferIn
